import Mathlib

/-!
# Waveguide Dispersion and Reflection from a Symmetric Layer Stack

A lossless waveguide carries one mode, whose amplitude E(z) obeys E″ + k₀²n²E = 0, with n the effective index and k₀ = 2π/(vacuum wavelength).

In deriv_propagation_constant_wavelength, y is the vacuum wavelength. The effective index is modelled as b1 + b2·y² with positive constants b1 and b2, and nf is its value at y. The propagation constant is 2π(b1 + b2·y²)/y.

In reflectance_denominator_eq_numerator_add, a layer or mirror-symmetric layer stack lies between guides of index q. A real matrix of determinant 1 carries the column (E, E′/k₀) forward across it. Both diagonal elements are x, the upper right element is y > 0, and the lower left one is therefore (x² − 1)/y. Matching E and E′ at both ends gives the reflectance ((x² − 1)/y + q²y)² / (((x² − 1)/y − q²y)² + 4q²x²).
-/

open Real

namespace WaveguideDispersionAndReflectionFromA

/-- For an effective index of the form b1 + b2·y², the derivative of the propagation constant with respect to the vacuum wavelength y is −2π/y² times the group index, which is nf minus y times the derivative of the index with respect to y. -/
theorem deriv_propagation_constant_wavelength (y b1 b2 nf : ℝ) (hy : 0 < y) (hb1 : 0 < b1) (hb2 : 0 < b2) (enf : nf = b1 + b2 * y ^ 2) :
    deriv (fun y ↦ 2 * π * (b1 + b2 * y ^ 2) / y) y = (-2) * π * (nf - y * deriv (fun y ↦ b1 + b2 * y ^ 2) y) / y ^ 2 := by
  subst enf
  have hder1 : HasDerivAt (fun y ↦ 2 * π * (b1 + b2 * y ^ 2) / y) _ y :=
    (((((hasDerivAt_id' _).fun_pow 2).const_mul b2).const_add b1).const_mul (2 * π)).fun_div (hasDerivAt_id' _) (by positivity)
  have hder2 : HasDerivAt (fun y ↦ b1 + b2 * y ^ 2) _ y :=
    (((hasDerivAt_id' _).fun_pow 2).const_mul b2).const_add b1
  rw [hder1.deriv, hder2.deriv]
  ring

/-- The denominator of the reflectance equals its numerator plus 4q², where q is the index of the outer guides. -/
theorem reflectance_denominator_eq_numerator_add (x q y : ℝ) (hq : 0 < q) (hy : 0 < y) :
    ((x ^ 2 - 1) / y - q ^ 2 * y) ^ 2 + 4 * q ^ 2 * x ^ 2 = ((x ^ 2 - 1) / y + q ^ 2 * y) ^ 2 + 4 * q ^ 2 := by
  field_simp
  ring

end WaveguideDispersionAndReflectionFromA
